import Mathlib

/-!
# Fluorine atom density and residence time in a stirred SF₆ plasma reactor

In a stirred, steady reactor, SF₆ enters at inlet density n₀, and every species is pumped out at rate 1/t, where t is the residence time. The feed dissociates at rate kd, each event releasing m fluorine atoms. These are lost on surfaces at rate kw and do not return. The rates kd and kw are independent of t, and all three are positive.

The particle balances give the normalized F density y = n_F/(m·n₀), with n_F the F atom density, as

y = kd·t / ((1 + kd·t)(1 + kw·t)).

The theorems take this expression as given. At fixed inlet density, n_F is proportional to y. At fixed feed flow Q into the reactor volume V, n₀ = Q·t/V, so n_F = (m·Q/V)·t·y is proportional to t·y. Here log is the natural logarithm.
-/

open Real

namespace FluorineAtomDensityAndResidenceTime

/-- The reciprocal of the normalized F density y is the sum 1 + kw/kd + 1/(kd·t) + kw·t. -/
theorem reciprocal_normalized_fluorine_density (kd kw t y : ℝ) (hkd : 0 < kd) (hkw : 0 < kw) (ht : 0 < t)
    (ey : y = kd * t / ((1 + kd * t) * (1 + kw * t))) :
    1 / y = 1 + kw / kd + 1 / (kd * t) + kw * t := by
  subst ey
  field_simp
  ring

/-- At fixed kd and kw, the derivative of ln y with respect to the residence time t is (1 − kd·kw·t²) / (t(1 + kd·t)(1 + kw·t)). -/
theorem deriv_log_normalized_density_wrt_residence_time (kd kw t : ℝ) (hkd : 0 < kd) (hkw : 0 < kw) (ht : 0 < t) :
    deriv (fun t ↦ log (kd * t / ((1 + kd * t) * (1 + kw * t)))) t = (1 - kd * kw * t ^ 2) / (t * (1 + kd * t) * (1 + kw * t)) := by
  have hder : HasDerivAt (fun t ↦ log (kd * t / ((1 + kd * t) * (1 + kw * t)))) _ t :=
    (((hasDerivAt_id' _).const_mul kd).fun_div ((((hasDerivAt_id' _).const_mul kd).const_add 1).fun_mul (((hasDerivAt_id' _).const_mul kw).const_add 1)) (by positivity)).log (by positivity)
  rw [hder.deriv]
  field_simp
  ring

/-- At fixed kd and t, the logarithmic slope of the normalized F density with respect to the surface loss rate, kw·∂(ln y)/∂kw, equals −kw·t/(1 + kw·t). -/
theorem log_slope_of_normalized_density_wrt_surface_loss_rate (kd kw t : ℝ) (hkd : 0 < kd) (hkw : 0 < kw) (ht : 0 < t) :
    kw * deriv (fun kw ↦ log (kd * t / ((1 + kd * t) * (1 + kw * t)))) kw = (-kw) * t / (1 + kw * t) := by
  have hder : HasDerivAt (fun kw ↦ log (kd * t / ((1 + kd * t) * (1 + kw * t)))) _ kw :=
    ((hasDerivAt_const _ (kd * t)).fun_div ((((hasDerivAt_id' _).mul_const t).const_add 1).const_mul (1 + kd * t)) (by positivity)).log (by positivity)
  rw [hder.deriv]
  field_simp
  ring

/-- For t·y, which is proportional to the F density at fixed feed flow, the logarithmic slope with respect to the residence time, t·d(ln(t·y))/dt, equals 1/(1 + kd·t) + 1/(1 + kw·t). -/
theorem log_slope_of_density_wrt_residence_time_at_fixed_feed_flow (kd kw t : ℝ) (hkd : 0 < kd) (hkw : 0 < kw) (ht : 0 < t) :
    t * deriv (fun t ↦ log (t * (kd * t / ((1 + kd * t) * (1 + kw * t))))) t = 1 / (1 + kd * t) + 1 / (1 + kw * t) := by
  have hder : HasDerivAt (fun t ↦ log (t * (kd * t / ((1 + kd * t) * (1 + kw * t))))) _ t :=
    ((hasDerivAt_id' _).fun_mul (((hasDerivAt_id' _).const_mul kd).fun_div ((((hasDerivAt_id' _).const_mul kd).const_add 1).fun_mul (((hasDerivAt_id' _).const_mul kw).const_add 1)) (by positivity))).log (by positivity)
  rw [hder.deriv]
  field_simp
  ring

end FluorineAtomDensityAndResidenceTime
